import Mathlib

/-!
# Cross-section and surface energy of a solder ridge pinned to a strip pad

Molten solder with uniform surface tension gs is pinned to both long edges of a flat strip pad of width ws. Gravity is neglected, so a ridge that is uniform along the pad has a circular arc as its cross-section. The edge angle th, in radians between 0 and π, is measured through the liquid from the pad to the free surface. The arc has radius ws/(2 sin th).

The following expressions are taken as given. The cross-sectional area is As = ws²(th − sin th cos th)/(4 sin² th). The free-surface energy per unit length, gs times the arc length, is es = gs·ws·th/sin th. The excess (Laplace) pressure in the liquid is ps = 2·gs·sin th/ws. The theorems are algebra and calculus steps with these expressions. Derivatives are taken with respect to th at fixed ws and gs.
-/

open Real

namespace CrossSectionAndSurfaceEnergyOf

/-- At a positive edge angle th, the derivative of sin th − th cos th with respect to th is th sin th. -/
theorem deriv_sin_sub_angle_mul_cos (th : ℝ) (hth : 0 < th) :
    deriv (fun th ↦ sin th - th * cos th) th = th * sin th := by
  have hder : HasDerivAt (fun th ↦ sin th - th * cos th) _ th :=
    (hasDerivAt_id' _).sin.fun_sub ((hasDerivAt_id' _).fun_mul (hasDerivAt_id' _).cos)
  rw [hder.deriv]
  ring

/-- At fixed pad width and surface tension, the free-surface energy per unit length gs·ws·th/sin th has the derivative gs·ws·(sin th − th cos th)/sin² th with respect to the edge angle, for th > 0 and sin th ≠ 0. -/
theorem deriv_surface_energy_wrt_edge_angle (th ws gs : ℝ) (hth : 0 < th) (hws : 0 < ws) (hgs : 0 < gs) (hne : sin th ≠ 0)
    (hne1 : (sin th) ^ 2 ≠ 0) :
    deriv (fun th ↦ gs * ws * th / sin th) th = gs * ws * (sin th - th * cos th) / (sin th) ^ 2 := by
  have hder : HasDerivAt (fun th ↦ gs * ws * th / sin th) _ th :=
    ((hasDerivAt_id' _).const_mul (gs * ws)).fun_div (hasDerivAt_id' _).sin hne
  rw [hder.deriv]
  ring

/-- For the uniform ridge with energy per unit length es, excess pressure ps and cross-sectional area As, the combination (es − 2·ps·As)/ws equals gs cos th. -/
theorem energy_sub_twice_pressure_area_div_width_eq_tension_mul_cos (th ws gs As es ps : ℝ) (hth : 0 < th) (hws : 0 < ws) (hgs : 0 < gs)
    (hne : 4 * (sin th) ^ 2 ≠ 0) (hne1 : sin th ≠ 0)
    (eAs : As = ws ^ 2 * (th - sin th * cos th) / (4 * (sin th) ^ 2))
    (ees : es = gs * ws * th / sin th) (eps : ps = 2 * gs * sin th / ws) :
    (es - 2 * ps * As) / ws = gs * cos th := by
  subst eps ees eAs
  field_simp
  ring

/-- At the edge angle π/2, where the section is a semicircle, the expression for the cross-sectional area equals π·ws²/8. -/
theorem cross_section_area_at_right_edge_angle (ws : ℝ) (hws : 0 < ws) (hne : 4 * (sin (π / 2)) ^ 2 ≠ 0) :
    ws ^ 2 * (π / 2 - sin (π / 2) * cos (π / 2)) / (4 * (sin (π / 2)) ^ 2) = π * ws ^ 2 / 8 := by
  simp
  ring

end CrossSectionAndSurfaceEnergyOf
